import Mathlib

/-!
# Second-order magnetic-dipole hyperfine shifts split into constant, dipole and quadrupole terms

A nuclear spin Iq and an electronic angular momentum Jq couple to the total angular momentum Fq (units of ħ; treated as positive reals). Without external fields, and for hyperfine couplings small compared with fine-structure intervals, the magnetic-dipole hyperfine interaction shifts level Jq in second order by coupling it to levels Jq−1 and Jq+1.

The squared matrix element to Jq−1 is taken as given: an Fq-independent constant times Pm/4, with the coupling factor Pm = [(Fq+Iq+1)²−Jq²][Jq²−(Fq−Iq)²]. The coupling factor to Jq+1 is this expression with Jq replaced by Jq+1.

The eigenvalue of I·J is xF = [Fq(Fq+1)−Iq(Iq+1)−Jq(Jq+1)]/2, which the dipole constant A multiplies in the first-order energy. For Iq, Jq ≥ 1, the quadrupole constant B multiplies Q/[2Iq(2Iq−1)Jq(2Jq−1)], where Q = 3xF²+3xF/2−Iq(Iq+1)Jq(Jq+1) is the quadrupole function.
-/

open Real

namespace SecondOrderMagneticDipoleHyperfineShifts

/-- At xF = Iq·Jq, the value for Fq = Iq+Jq, the quadrupole function Q equals one quarter of the normalising factor 2Iq(2Iq−1)Jq(2Jq−1). -/
theorem quadrupole_function_at_stretched_state (Iq Jq : ℝ) (hIq : 0 < Iq) (hJq : 0 < Jq) :
    3 * (Iq * Jq) ^ 2 + 3 * (Iq * Jq) / 2 - Iq * (Iq + 1) * Jq * (Jq + 1) = 2 * Iq * (2 * Iq - 1) * Jq * (2 * Jq - 1) / 4 := by
  ring

/-- The product (Fq+Iq+Jq+1)(Iq+Jq−Fq)(Fq+Jq−Iq)(Fq+Iq−Jq+1) equals Pm, the coupling factor to level Jq−1. -/
theorem four_factor_product_eq_coupling_factor (Fq Iq Jq Pm : ℝ) (hFq : 0 < Fq) (hIq : 0 < Iq) (hJq : 0 < Jq)
    (ePm : Pm = ((Fq + Iq + 1) ^ 2 - Jq ^ 2) * (Jq ^ 2 - (Fq - Iq) ^ 2)) :
    (Fq + Iq + Jq + 1) * (Iq + Jq - Fq) * (Fq + Jq - Iq) * (Fq + Iq - Jq + 1) = Pm := by
  subst ePm
  ring

/-- One quarter of the coupling factor to level Jq−1 is a quadratic in the eigenvalue xF of I·J, namely Jq²Iq(Iq+1) − Jq·xF − xF². -/
theorem coupling_factor_to_j_minus_one_quadratic_in_x (Fq Iq Jq Pm xF : ℝ) (hFq : 0 < Fq) (hIq : 0 < Iq) (hJq : 0 < Jq)
    (ePm : Pm = ((Fq + Iq + 1) ^ 2 - Jq ^ 2) * (Jq ^ 2 - (Fq - Iq) ^ 2))
    (exF : xF = (Fq * (Fq + 1) - Iq * (Iq + 1) - Jq * (Jq + 1)) / 2) :
    Pm / 4 = Jq ^ 2 * Iq * (Iq + 1) - Jq * xF - xF ^ 2 := by
  subst exF ePm
  ring

/-- One quarter of the coupling factor to level Jq+1 equals (Jq+1)²Iq(Iq+1) + (Jq+1)xF − xF², where xF is the eigenvalue of I·J in level Jq. -/
theorem coupling_factor_to_j_plus_one_quadratic_in_x (Fq Iq Jq xF : ℝ) (hFq : 0 < Fq) (hIq : 0 < Iq) (hJq : 0 < Jq)
    (exF : xF = (Fq * (Fq + 1) - Iq * (Iq + 1) - Jq * (Jq + 1)) / 2) :
    ((Fq + Iq + 1) ^ 2 - (Jq + 1) ^ 2) * ((Jq + 1) ^ 2 - (Fq - Iq) ^ 2) / 4 = (Jq + 1) ^ 2 * Iq * (Iq + 1) + (Jq + 1) * xF - xF ^ 2 := by
  subst exF
  ring

/-- One quarter of the coupling factor to level Jq−1 is the sum of the Fq-independent term Iq(Iq+1)Jq(2Jq−1)/3, the dipole term −(2Jq−1)xF/2 and the quadrupole term −Q/3. -/
theorem coupling_factor_to_j_minus_one_as_constant_dipole_quadrupole (Fq Iq Jq Pm xF : ℝ) (hFq : 0 < Fq) (hIq : 0 < Iq) (hJq : 0 < Jq)
    (ePm : Pm = ((Fq + Iq + 1) ^ 2 - Jq ^ 2) * (Jq ^ 2 - (Fq - Iq) ^ 2))
    (exF : xF = (Fq * (Fq + 1) - Iq * (Iq + 1) - Jq * (Jq + 1)) / 2) :
    Pm / 4 = Iq * (Iq + 1) * Jq * (2 * Jq - 1) / 3 - (2 * Jq - 1) * xF / 2 - (3 * xF ^ 2 + 3 * xF / 2 - Iq * (Iq + 1) * Jq * (Jq + 1)) / 3 := by
  subst exF ePm
  ring

/-- One quarter of the coupling factor to level Jq+1 is the sum of the Fq-independent term Iq(Iq+1)(Jq+1)(2Jq+3)/3, the dipole term (2Jq+3)xF/2 and the quadrupole term −Q/3, with xF and Q those of level Jq. -/
theorem coupling_factor_to_j_plus_one_as_constant_dipole_quadrupole (Fq Iq Jq xF : ℝ) (hFq : 0 < Fq) (hIq : 0 < Iq) (hJq : 0 < Jq)
    (exF : xF = (Fq * (Fq + 1) - Iq * (Iq + 1) - Jq * (Jq + 1)) / 2) :
    ((Fq + Iq + 1) ^ 2 - (Jq + 1) ^ 2) * ((Jq + 1) ^ 2 - (Fq - Iq) ^ 2) / 4 = Iq * (Iq + 1) * (Jq + 1) * (2 * Jq + 3) / 3 + (2 * Jq + 3) * xF / 2 - (3 * xF ^ 2 + 3 * xF / 2 - Iq * (Iq + 1) * Jq * (Jq + 1)) / 3 := by
  subst exF
  ring

end SecondOrderMagneticDipoleHyperfineShifts
